import Mathlib

/-!
# Speed and depletion layer of an ALD saturation front with axial dispersion

A precursor of feed density cs flows along a channel at velocity us, with axial dispersion coefficient Ds. The wall, of capacity ns molecules per gas volume, binds it instantly and irreversibly, so a saturation front advances at speed vs. With position x (inlet at 0) and time ts, y = x−vs·ts is position relative to the front. Taken as given are vs = us·cs/(cs+ns), the gas density cy = cs(1−exp((us−vs)y/Ds)) behind the front (y < 0), the depletion length ls = Ds(cs+ns)/(us·ns) and the density's rise time taus = ls/vs; gs is cs/ns.

For finite-rate uptake, ph is gas density divided by cs, th is wall coverage, dph and dth are their derivatives with respect to y/ls, and La = k·Ds/(us−vs)², with k the first-order rate constant of precursor loss to fresh wall.
-/

open Real

namespace SpeedAndDepletionLayerOfAn

/-- At the front speed vs = us·cs/(cs + ns), the rate (us − vs)·cs at which precursor overtakes the front equals the rate vs·ns at which the front takes in fresh wall capacity. -/
theorem front_speed_balances_supply_and_uptake (us cs ns vs : ℝ) (hus : 0 < us) (hcs : 0 < cs) (hns : 0 < ns)
    (evs : vs = us * cs / (cs + ns)) :
    (us - vs) * cs = vs * ns := by
  subst evs
  field_simp
  ring

/-- The velocity of the gas relative to the front is us − vs = us·ns/(cs + ns). -/
theorem gas_velocity_relative_to_front (us cs ns vs : ℝ) (hus : 0 < us) (hcs : 0 < cs) (hns : 0 < ns)
    (evs : vs = us * cs / (cs + ns)) :
    us - vs = us * ns / (cs + ns) := by
  subst evs
  field_simp
  ring

/-- The dispersion coefficient divided by the gas velocity relative to the front, Ds/(us − vs), equals the depletion length ls = Ds(cs + ns)/(us·ns). -/
theorem depletion_length_eq_dispersion_over_relative_velocity (us Ds cs ns ls vs : ℝ) (hus : 0 < us) (hDs : 0 < Ds) (hcs : 0 < cs) (hns : 0 < ns)
    (hne : us - vs ≠ 0) (els : ls = Ds * (cs + ns) / (us * ns))
    (evs : vs = us * cs / (cs + ns)) :
    Ds / (us - vs) = ls := by
  subst evs els
  grind

/-- The depletion length is Ds/us times the factor 1 + cs/ns. -/
theorem depletion_length_in_terms_of_feed_ratio (us Ds cs ns ls : ℝ) (hus : 0 < us) (hDs : 0 < Ds) (hcs : 0 < cs) (hns : 0 < ns)
    (els : ls = Ds * (cs + ns) / (us * ns)) :
    ls = Ds / us * (1 + cs / ns) := by
  subst els
  field_simp
  ring

/-- The exponential density profile satisfies Ds·d(cy)/dy = (us − vs)·cy − vs·ns, the precursor balance over saturated wall in the frame of the front. -/
theorem profile_satisfies_balance_over_saturated_wall (us Ds cs ns y vs cy : ℝ) (hus : 0 < us) (hDs : 0 < Ds) (hcs : 0 < cs) (hns : 0 < ns)
    (evs : vs = us * cs / (cs + ns)) (ecy : cy = cs * (1 - exp ((us - vs) * y / Ds))) :
    Ds * deriv (fun y ↦ cs * (1 - exp ((us - us * cs / (cs + ns)) * y / Ds))) y = (us - vs) * cy - vs * ns := by
  subst ecy evs
  have hder : HasDerivAt (fun y ↦ cs * (1 - exp ((us - us * cs / (cs + ns)) * y / Ds))) _ y :=
    ((((hasDerivAt_id' _).const_mul (us - us * cs / (cs + ns))).div_const Ds).exp.const_sub 1).const_mul cs
  rw [hder.deriv]
  field_simp
  ring

/-- The dispersive flux −Ds·d(cy)/dy of the profile behind the front equals (us − vs)·cs·exp(y/ls). -/
theorem dispersive_flux_behind_front (us Ds cs ns y ls vs : ℝ) (hus : 0 < us) (hDs : 0 < Ds) (hcs : 0 < cs) (hns : 0 < ns)
    (els : ls = Ds * (cs + ns) / (us * ns)) (evs : vs = us * cs / (cs + ns)) :
    (-Ds) * deriv (fun y ↦ cs * (1 - exp ((us - us * cs / (cs + ns)) * y / Ds))) y = (us - vs) * cs * exp (y / ls) := by
  subst evs els
  have hder : HasDerivAt (fun y ↦ cs * (1 - exp ((us - us * cs / (cs + ns)) * y / Ds))) _ y :=
    ((((hasDerivAt_id' _).const_mul (us - us * cs / (cs + ns))).div_const Ds).exp.const_sub 1).const_mul cs
  rw [hder.deriv]
  field_simp
  ring

/-- The rise time equals (Ds/us²)·(1 + cs/ns)²/(cs/ns). -/
theorem rise_time_in_terms_of_feed_ratio (us Ds cs ns ls vs taus : ℝ) (hus : 0 < us) (hDs : 0 < Ds) (hcs : 0 < cs) (hns : 0 < ns)
    (els : ls = Ds * (cs + ns) / (us * ns)) (evs : vs = us * cs / (cs + ns))
    (etaus : taus = ls / vs) :
    taus = Ds / us ^ 2 * (1 + cs / ns) ^ 2 / (cs / ns) := by
  subst etaus evs els
  field_simp
  ring

/-- For a positive ratio gs of feed density to wall capacity, the factor (1 + gs)²/gs in the rise time equals 4 + (1 − gs)²/gs. -/
theorem rise_time_feed_factor_eq_four_plus_square_term (gs : ℝ) (hgs : 0 < gs) :
    (1 + gs) ^ 2 / gs = 4 + (1 - gs) ^ 2 / gs := by
  field_simp
  ring

/-- The dispersion coefficient equals the product of the front speed, the rise time and the gas velocity relative to the front. -/
theorem dispersion_coefficient_from_front_speed_and_rise_time (us Ds cs ns ls vs taus : ℝ) (hus : 0 < us) (hDs : 0 < Ds) (hcs : 0 < cs) (hns : 0 < ns)
    (els : ls = Ds * (cs + ns) / (us * ns)) (evs : vs = us * cs / (cs + ns))
    (etaus : taus = ls / vs) :
    vs * taus * (us - vs) = Ds := by
  subst etaus evs els
  field_simp
  ring

/-- In the frame of the channel, the convective plus dispersive flux us·cy − Ds·d(cy)/dy of the profile behind the front equals cs·(us − vs·exp(y/ls)). -/
theorem total_flux_behind_front (us Ds cs ns y vs cy ls : ℝ) (hus : 0 < us) (hDs : 0 < Ds) (hcs : 0 < cs) (hns : 0 < ns)
    (evs : vs = us * cs / (cs + ns)) (ecy : cy = cs * (1 - exp ((us - vs) * y / Ds)))
    (els : ls = Ds * (cs + ns) / (us * ns)) :
    us * cy - Ds * deriv (fun y ↦ cs * (1 - exp ((us - us * cs / (cs + ns)) * y / Ds))) y = cs * (us - vs * exp (y / ls)) := by
  subst els ecy evs
  have hder : HasDerivAt (fun y ↦ cs * (1 - exp ((us - us * cs / (cs + ns)) * y / Ds))) _ y :=
    ((((hasDerivAt_id' _).const_mul (us - us * cs / (cs + ns))).div_const Ds).exp.const_sub 1).const_mul cs
  rw [hder.deriv]
  field_simp
  ring

/-- At the inlet x = 0 and a time ts > 0, the convective plus dispersive flux of the travelling profile equals cs·(us − vs·exp(−ts/taus)). -/
theorem inlet_flux_of_travelling_profile (us Ds cs ns ts ls vs taus : ℝ) (hus : 0 < us) (hDs : 0 < Ds) (hcs : 0 < cs)
    (hns : 0 < ns) (hts : 0 < ts) (els : ls = Ds * (cs + ns) / (us * ns))
    (evs : vs = us * cs / (cs + ns)) (etaus : taus = ls / vs) :
    us * (cs * (1 - exp ((us - us * cs / (cs + ns)) * (0 - us * cs / (cs + ns) * ts) / Ds))) - Ds * deriv (fun x ↦ cs * (1 - exp ((us - us * cs / (cs + ns)) * (x - us * cs / (cs + ns) * ts) / Ds))) 0 = cs * (us - vs * exp ((-ts) / taus)) := by
  subst etaus evs els
  have hder : HasDerivAt (fun x ↦ cs * (1 - exp ((us - us * cs / (cs + ns)) * (x - us * cs / (cs + ns) * ts) / Ds))) _ 0 :=
    (((((hasDerivAt_id' _).sub_const (us * cs / (cs + ns) * ts)).const_mul (us - us * cs / (cs + ns))).div_const Ds).exp.const_sub 1).const_mul cs
  rw [hder.deriv]
  field_simp
  ring

/-- Given the finite-rate front equations dph = ph − th and dth = −La·ph·(1 − th), the product th·(1 − th) equals −dth/La − ph·dth minus the derivative of ph·(1 − th) with respect to y/ls, written out by the chain rule. -/
theorem finite_rate_partial_coverage_identity (La ph th dph dth : ℝ) (hLa : 0 < La) (hph : 0 < ph) (hth : 0 < th)
    (edph : dph = ph - th) (edth : dth = (-La) * ph * (1 - th)) :
    (-dth) / La - ph * dth - (deriv (fun ph ↦ ph * (1 - th)) ph * dph + deriv (fun th ↦ ph * (1 - th)) th * dth) = th * (1 - th) := by
  subst edth edph
  have hder1 : HasDerivAt (fun ph ↦ ph * (1 - th)) _ ph :=
    (hasDerivAt_id' _).mul_const (1 - th)
  have hder2 : HasDerivAt (fun th ↦ ph * (1 - th)) _ th :=
    ((hasDerivAt_id' _).const_sub 1).const_mul ph
  rw [hder1.deriv, hder2.deriv]
  field_simp
  ring

end SpeedAndDepletionLayerOfAn
